import Mathlib

/-!
# Polynomials behind the zero-field terms of a spin on a cubic site

The zero-field Hamiltonian of a spin is a sum of Stevens operators O_k^q. Each arises from a real harmonic polynomial p_k^q of degree k by replacing the coordinates with symmetrised products of spin components. On a cubic site, symmetry allows O₄⁰ + 5O₄⁴; the groups T and T_h also allow O₆² − O₆⁶. The theorems are algebraic identities for the corresponding polynomials.

Here x, y, z are real Cartesian coordinates along the cube axes, and rr is the squared radius r² = x² + y² + z². With w = x + iy, the symbols w2, w4, w6 denote Re w², Re w⁴, Re w⁶, written out in x and y. The polynomials are taken as given: p40 is p₄⁰ = 35z⁴ − 30z²r² + 3r⁴, p44 is p₄⁴ = Re w⁴, p62 is p₆² = (33z⁴ − 18z²r² + r⁴) Re w², and p66 is p₆⁶ = Re w⁶.
-/

open Real

namespace PolynomialsBehindTheZeroFieldTerms

/-- The rank-4 combination p₄⁰ + 5p₄⁴ equals 20(x⁴ + y⁴ + z⁴) − 12r⁴. -/
theorem rank_four_cubic_combination_cartesian_form (x y z rr p40 w4 p44 : ℝ) (err : rr = x ^ 2 + y ^ 2 + z ^ 2)
    (ep40 : p40 = 35 * z ^ 4 - 30 * z ^ 2 * rr + 3 * rr ^ 2)
    (ew4 : w4 = x ^ 4 - 6 * x ^ 2 * y ^ 2 + y ^ 4) (ep44 : p44 = w4) :
    p40 + 5 * p44 = 20 * (x ^ 4 + y ^ 4 + z ^ 4) - 12 * rr ^ 2 := by
  subst ep44 ew4 ep40 err
  ring

/-- The rank-6 combination p₆² − p₆⁶ factorises as 16(x² − y²)(z² − x²)(z² − y²). -/
theorem rank_six_tetrahedral_combination_factorization (x y z rr w2 p62 w6 p66 : ℝ) (err : rr = x ^ 2 + y ^ 2 + z ^ 2)
    (ew2 : w2 = x ^ 2 - y ^ 2) (ep62 : p62 = (33 * z ^ 4 - 18 * z ^ 2 * rr + rr ^ 2) * w2)
    (ew6 : w6 = x ^ 6 - 15 * x ^ 4 * y ^ 2 + 15 * x ^ 2 * y ^ 4 - y ^ 6) (ep66 : p66 = w6) :
    p62 - p66 = 16 * (x ^ 2 - y ^ 2) * (z ^ 2 - x ^ 2) * (z ^ 2 - y ^ 2) := by
  subst ep66 ew6 ep62 ew2 err
  ring

end PolynomialsBehindTheZeroFieldTerms
